import Mathlib

/-!
# Three-moment pi model of a wire load: algebra and calculus steps

A resistor tree with capacitances to ground has input admittance Y(s) = y₁s+y₂s²+y₃s³+…, with Laplace variable s. A pi circuit matches these three moments: near capacitance Cp, parallel to resistance Rq in series with far capacitance Cq. Its admittance is Ypi; Rg is the driver resistance.

For a uniform wire of total resistance Rw and capacitance Cw, a1 and a2 are its load's first two moments, and y2xi is y₂ at length fraction x from the load.

In the scaling theorems, a2 and a3 are the whole net's y₂ and y₃, and Cfs and Rps are the matching far capacitance and resistance. Multiplying all resistances by kap multiplies y₂ by kap and y₃ by kap². The formulas for y2xi, Ypi, Cfs and Rps are hypotheses.

In the last theorem, x is a mode's time constant and t is time.
-/

open Real

namespace ThreeMomentPiModelOfA

/-- Along a loaded uniform wire, the product of the first moment a1 + Cw·x and the given second moment y2xi expands to the stated quartic polynomial in the length fraction x. -/
theorem product_of_first_two_moments_along_wire (x Rw Cw a1 a2 y2xi : ℝ) (hx : 0 < x) (hRw : 0 < Rw) (hCw : 0 < Cw) (ha1 : 0 < a1)
    (ey2xi : y2xi = a2 - Rw * (a1 ^ 2 * x + a1 * Cw * x ^ 2 + Cw ^ 2 * x ^ 3 / 3)) :
    (a1 + Cw * x) * y2xi = a2 * (a1 + Cw * x) - Rw * (a1 ^ 3 * x + 2 * a1 ^ 2 * Cw * x ^ 2 + 4 * a1 * Cw ^ 2 * x ^ 3 / 3 + Cw ^ 3 * x ^ 4 / 3) := by
  subst ey2xi
  ring

/-- For real s > 0, the transfer function 1/(1 + Rg·Ypi) of the divider formed by the driver resistance and the pi circuit equals (1 + sτ)/(1 + (τ + Rg·(Cp + Cq))·s + Rg·Cp·τ·s²), where τ = Rq·Cq. -/
theorem driven_pi_circuit_transfer_function (s Rq Cq Cp Rg Ypi : ℝ) (hs : 0 < s) (hRq : 0 < Rq) (hCq : 0 < Cq) (hCp : 0 < Cp)
    (hRg : 0 < Rg) (eYpi : Ypi = s * Cp + s * Cq / (1 + s * Rq * Cq)) :
    1 / (1 + Rg * Ypi) = (1 + s * Rq * Cq) / (1 + (Rq * Cq + Rg * (Cp + Cq)) * s + Rg * Cp * Rq * Cq * s ^ 2) := by
  subst eYpi
  field_simp
  ring

/-- The far capacitance Cfs = a2²/a3 is unchanged when the second moment a2 is multiplied by kap > 0 and the third moment a3 by kap². -/
theorem far_capacitance_invariant_under_moment_scaling (kap a3 a2 Cfs : ℝ) (hkap : 0 < kap) (ha3 : 0 < a3) (eCfs : Cfs = a2 ^ 2 / a3) :
    (kap * a2) ^ 2 / (kap ^ 2 * a3) = Cfs := by
  subst eCfs
  field_simp

/-- The pi resistance Rps = −a3²/a2³ becomes kap·Rps when the second moment a2 is multiplied by kap > 0 and the third moment a3 by kap². -/
theorem pi_resistance_proportional_to_scaling_factor (kap a3 a2 Rps : ℝ) (hkap : 0 < kap) (ha3 : 0 < a3) (hne : a2 ^ 3 ≠ 0)
    (hne1 : (kap * a2) ^ 3 ≠ 0) (eRps : Rps = (-a3 ^ 2) / a2 ^ 3) :
    (-(kap ^ 2 * a3) ^ 2) / (kap * a2) ^ 3 = kap * Rps := by
  subst eRps
  field_simp

/-- At a fixed time t > 0, the derivative of exp(−t/x)/x² with respect to the time constant x > 0 is (t − 2x)·exp(−t/x)/x⁴. -/
theorem deriv_of_mode_decay_over_squared_time_constant (x t : ℝ) (hx : 0 < x) (ht : 0 < t) :
    deriv (fun x ↦ exp ((-t) / x) / x ^ 2) x = (t - 2 * x) * exp ((-t) / x) / x ^ 4 := by
  have hder : HasDerivAt (fun x ↦ exp ((-t) / x) / x ^ 2) _ x :=
    ((hasDerivAt_const _ (-t)).fun_div (hasDerivAt_id' _) (by positivity)).exp.fun_div ((hasDerivAt_id' _).fun_pow 2) (by positivity)
  rw [hder.deriv]
  field_simp
  ring

end ThreeMomentPiModelOfA
